import Mathlib

/-!
# Cooperon modes of a gapped Dirac surface: pair propagation and mode gaps

Degenerate electrons on a Dirac surface with gap Δ and Fermi energy E_F > Δ/2 scatter off weak scalar disorder. With ms = Δ/(2E_F), the Fermi-surface spinor has squared component magnitudes aa = (1+ms)/2 and bb = (1−ms)/2, and nrm = aa²+bb². The Cooperon, the ladder of pair scatterings behind weak localisation and antilocalisation, has three angular modes. The even ↑↑ mode has weight w0 = aa²/nrm and the singlet has weight w1 = 2·aa·bb/nrm. A mode of weight w has gap 1/w−1. Between scatterings, a pair propagates from mode n to n′ with amplitude (1/s)(−iQ/(1+s))^|n−n′|, where Q is its total wave number times the mean free path and s = √(1+Q²). These expressions are taken as premises. Qt and st are Q and s written through an auxiliary parameter tt, with 0 < tt < 1 the physical range.
-/

open Real

namespace CooperonModesOfAGappedDirac

/-- With Qt = 2tt/(1−tt²) and st = (1+tt²)/(1−tt²) for positive tt ≠ 1, the ratio Qt/(1+st) that appears in the pair propagator equals tt. -/
theorem propagator_ratio_eq_parameter (tt Qt st : ℝ) (htt : 0 < tt) (hne : 1 - tt ^ 2 ≠ 0) (hne1 : 1 + st ≠ 0)
    (eQt : Qt = 2 * tt / (1 - tt ^ 2)) (est : st = (1 + tt ^ 2) / (1 - tt ^ 2)) :
    Qt / (1 + st) = tt := by
  subst est eQt
  field_simp
  ring

/-- For positive ms ≠ 1, the gap 1/w1 − 1 of the singlet mode equals 2ms²/(1−ms²). -/
theorem singlet_mode_gap_formula (ms aa bb nrm w1 : ℝ) (hms : 0 < ms) (hne : nrm ≠ 0) (hne1 : w1 ≠ 0)
    (hne2 : 1 - ms ^ 2 ≠ 0) (eaa : aa = (1 + ms) / 2) (ebb : bb = (1 - ms) / 2)
    (enrm : nrm = aa ^ 2 + bb ^ 2) (ew1 : w1 = 2 * aa * bb / nrm) :
    1 / w1 - 1 = 2 * ms ^ 2 / (1 - ms ^ 2) := by
  subst ew1 enrm ebb eaa
  grind

/-- For positive ms, the gap 1/w0 − 1 of the even ↑↑ mode equals ((1−ms)/(1+ms))². -/
theorem even_mode_gap_formula (ms aa bb nrm w0 : ℝ) (hms : 0 < ms) (hne : nrm ≠ 0) (hne1 : w0 ≠ 0)
    (eaa : aa = (1 + ms) / 2) (ebb : bb = (1 - ms) / 2) (enrm : nrm = aa ^ 2 + bb ^ 2)
    (ew0 : w0 = aa ^ 2 / nrm) :
    1 / w0 - 1 = ((1 - ms) / (1 + ms)) ^ 2 := by
  subst ew0 enrm ebb eaa
  field_simp
  ring

end CooperonModesOfAGappedDirac
